import Mathlib

/-!
# Nucleation barrier and threshold supersaturation for deposition from a gas

A solid deposits from an ideal gas at temperature T and supersaturation S > 1. The deposit is incompressible and unstrained, with volume v per formula unit and isotropic surface energy g per area. The Gibbs energy released per deposited volume is d = kT ln S / v, where k is Boltzmann's constant. Forming a sphere of radius r takes work 4πr²g − 4πr³d/3, maximal at the critical radius 2g/d. On a flat substrate, a spherical cap with contact angle θ takes this work times f = (2 + cos θ)(1 − cos θ)²/4.

The nucleation rate is assumed to be J₀ exp(−W*/kT), with W* the cap's barrier and J₀ independent of S. It reaches the detectable rate Jc < J₀ at the threshold supersaturation Sc, given by ln Sc = √(b/u), where u = ln(J₀/Jc) and b = 16πg³v²f/(3(kT)³).
-/

open Real

namespace NucleationBarrierAndThresholdSupersaturationFor

/-- For positive g and d, the work of forming a full sphere, surface term minus volume term, equals 16πg³/(3d²) at the critical radius 2g/d. -/
theorem sphere_work_at_critical_radius (g d : ℝ) (hg : 0 < g) (hd : 0 < d) :
    4 * π * (2 * g / d) ^ 2 * g - 4 * π * (2 * g / d) ^ 3 * d / 3 = 16 * π * g ^ 3 / (3 * d ^ 2) := by
  field_simp
  ring

/-- For fixed b > 0 and for u > 0, the derivative of ln Sc = √(b/u) with respect to u = ln(J₀/Jc) equals −ln Sc/(2u). -/
theorem deriv_log_threshold_wrt_log_rate_ratio (u b : ℝ) (hu : 0 < u) (hb : 0 < b) :
    deriv (fun u ↦ √(b / u)) u = (-√(b / u)) / (2 * u) := by
  have hder : HasDerivAt (fun u ↦ √(b / u)) _ u :=
    ((hasDerivAt_const _ b).fun_div (hasDerivAt_id' _) (by positivity)).sqrt (by positivity)
  rw [hder.deriv]
  grind

end NucleationBarrierAndThresholdSupersaturationFor
